import Mathlib

/-!
# Nitrogen Coverage of the Interface between Silicon and Its Oxide

The interface between silicon and its oxide has a fixed number of equivalent sites per area, each free or holding one nitrogen atom. NO from the gas fills free sites and atomic oxygen empties occupied ones, both at constant pressure, and no other process changes the coverage, which is the occupied fraction of the sites.

u is the probability per unit time that a free site is filled, and v is the probability per unit time that an occupied site is emptied. The steady coverage is u / (u + v). The mean time a site stays free is 1 / u, and the mean time it stays occupied is 1 / v. q is the initial coverage, t is the time since the start, and cov is the coverage at time t.
-/

open Real

namespace NitrogenCoverageOfTheInterfaceBetween

/-- A coverage that starts at q and approaches u / (u + v) exponentially with rate constant u + v satisfies the rate equation: its time derivative is the gain u · (1 − cov) minus the loss v · cov. -/
theorem exponential_approach_satisfies_rate_equation (u v t q cov : ℝ) (hu : 0 < u) (hv : 0 < v) (ht : 0 < t) (hq : 0 < q)
    (ecov : cov = u / (u + v) + (q - u / (u + v)) * exp ((-(u + v)) * t)) :
    deriv (fun t ↦ u / (u + v) + (q - u / (u + v)) * exp ((-(u + v)) * t)) t = u * (1 - cov) - v * cov := by
  subst ecov
  have hder : HasDerivAt (fun t ↦ u / (u + v) + (q - u / (u + v)) * exp ((-(u + v)) * t)) _ t :=
    (((hasDerivAt_id' _).const_mul (-(u + v))).exp.const_mul (q - u / (u + v))).const_add (u / (u + v))
  rw [hder.deriv]
  field_simp
  ring

/-- At time zero, the expression for the exponentially relaxing coverage equals the initial coverage q. -/
theorem coverage_at_time_zero_eq_initial_coverage (u v q : ℝ) (hu : 0 < u) (hv : 0 < v) (hq : 0 < q) :
    u / (u + v) + (q - u / (u + v)) * exp ((-(u + v)) * 0) = q := by
  norm_num

/-- The mean occupied time of a site divided by the mean duration of a full cycle, free period plus occupied period, equals the steady coverage u / (u + v). -/
theorem occupied_time_fraction_eq_steady_coverage (u v : ℝ) (hu : 0 < u) (hv : 0 < v) :
    1 / v / (1 / u + 1 / v) = u / (u + v) := by
  field_simp
  ring

end NitrogenCoverageOfTheInterfaceBetween
